import Mathlib

/-!
# Cap-shaped nuclei on an electrode: surface energy and Zeldovich factor

A metal cluster of n atoms grows on an electrode under constant overpotential. It is a spherical cap with radius of curvature rr, and ct is the cosine of its contact angle. Its surface energy per area against the bath, γ, is constant, and by Young's law covering the base changes the energy per area by −γ·ct.

The work of formation is G(n) = −n·x + y·n^(2/3), where x is the free energy gained per deposited atom and y is the coefficient of the surface term. G has its maximum at the critical size n_c = (2y/(3x))³, with the barrier height G(n_c) = 4y³/(27x²) and −G″(n_c) = (2y/9)·n_c^(−4/3), the derivatives being taken with respect to n. The Zeldovich factor Z is the factor by which the steady nucleation flux differs from the product of attachment frequency and equilibrium population at n_c.
-/

open Real

namespace CapShapedNucleiOnAnElectrode

/-- The surface energy of the cap divided by γ, which is the curved area minus ct times the base area, equals π·rr²·(2 + ct)·(1 − ct)². -/
theorem cap_surface_energy_div_gamma_factored (rr ct : ℝ) (hrr : 0 < rr) :
    2 * π * rr ^ 2 * (1 - ct) - ct * π * rr ^ 2 * (1 - ct ^ 2) = π * rr ^ 2 * (2 + ct) * (1 - ct) ^ 2 := by
  ring

/-- The curvature expression −G″(n_c)/(2π) equals the barrier expression G(n_c)/(3π·n_c²). Each of them is kT·Z², written once with the curvature at the top of the barrier and once with its height. -/
theorem zeldovich_curvature_form_eq_barrier_form (x y : ℝ) (hx : 0 < x) (hy : 0 < y) :
    2 * y / 9 * (1 / (2 * y / (3 * x)) ^ 4) / (2 * π) = 4 * y ^ 3 / (27 * x ^ 2) / (3 * π * (2 * y / (3 * x)) ^ 6) := by
  field_simp
  ring

end CapShapedNucleiOnAnElectrode
